import Mathlib

/-!
# Pauli weights of a unital qubit map and longitudinal spin relaxation

Up to unitaries before and after, a unital qubit map that preserves trace and Hermiticity scales the three Bloch axes by real factors l1, l2, l3. This scaling can be written as ρ ↦ q0 ρ + q1 σ₁ρσ₁ + q2 σ₂ρσ₂ + q3 σ₃ρσ₃, with Pauli matrices σ₁, σ₂, σ₃ and real weights q0, q1, q2, q3.

An example is a proton spin in liquid water, with the static field along axis 3, assumed to obey the Bloch equations. Here u is the time, a = 1/T₁ is the longitudinal relaxation rate, b is the equilibrium polarisation, and r3 is the initial value (at u = 0) of the Bloch component along the field. In the high-temperature limit b vanishes and the relaxation map becomes unital.
-/

open Real

namespace PauliWeightsOfAUnitalQubit

/-- The four weights q0 = (1 + l1 + l2 + l3)/4, q1 = (1 + l1 − l2 − l3)/4, q2 = (1 − l1 + l2 − l3)/4 and q3 = (1 − l1 − l2 + l3)/4 add up to 1 for any real scale factors l1, l2, l3. -/
theorem pauli_weights_sum_to_one (l1 l2 l3 q0 q1 q2 q3 : ℝ) (eq0 : q0 = (1 + l1 + l2 + l3) / 4)
    (eq1 : q1 = (1 + l1 - l2 - l3) / 4) (eq2 : q2 = (1 - l1 + l2 - l3) / 4)
    (eq3 : q3 = (1 - l1 - l2 + l3) / 4) :
    q0 + q1 + q2 + q3 = 1 := by
  subst eq3 eq2 eq1 eq0
  ring

/-- For positive rate a, equilibrium polarisation b and time u, the longitudinal polarisation r(u) = exp(−a·u)·r3 + b·(1 − exp(−a·u)) satisfies the Bloch equation dr/du = −a·(r(u) − b). -/
theorem longitudinal_relaxation_solves_bloch_equation (r3 a b u : ℝ) (ha : 0 < a) (hb : 0 < b) (hu : 0 < u) :
    deriv (fun u ↦ exp ((-a) * u) * r3 + b * (1 - exp ((-a) * u))) u = (-a) * (exp ((-a) * u) * r3 + b * (1 - exp ((-a) * u)) - b) := by
  have hder : HasDerivAt (fun u ↦ exp ((-a) * u) * r3 + b * (1 - exp ((-a) * u))) _ u :=
    (((hasDerivAt_id' _).const_mul (-a)).exp.mul_const r3).fun_add ((((hasDerivAt_id' _).const_mul (-a)).exp.const_sub 1).const_mul b)
  rw [hder.deriv]
  ring

end PauliWeightsOfAUnitalQubit
